import Mathlib

/-!
# Exchange force at the boundary of the allowed occupations: algebraic steps

Fermions occupy Slater determinants, no two differing in just one spin orbital. D is the occupation vector's distance from a facet of the allowed set; determinants on the facet are pinned, the others outside. Within the pinned subspace, Φ is the nondegenerate lowest state of B (interaction W plus one-body potential and constant), with eigenvalue zero and excitation energy gap; mm is B's full operator norm.

Two outside determinants r have distances d1, d2, couplings ⟨r|W|Φ⟩ equal to b1, b2, and trial amplitudes xa·√D, xb·√D. Gs is the coefficient of −√D in the interaction energy.

In bounding ⟨B⟩, x and y are the norms of a state's pinned part orthogonal to Φ and its outside part.

In minimal-basis H₂'s truncated energy ΩD−G√D (relative to Φ), D is the antibonding spin-orbital occupation, x=√D, om=Ω, and kk=G, twice the exchange integral.
-/

open Real

namespace ExchangeForceAtTheBoundaryOf

/-- For positive x, y, gap and mm, the expression gap·x² − 2·mm·x·y − mm·y² in the lower bound on ⟨B⟩ equals gap·(x − mm·y/gap)² − (mm + mm²/gap)·y². -/
theorem lower_bound_remainder_completed_square (x y gap mm : ℝ) (hx : 0 < x) (hy : 0 < y) (hgap : 0 < gap) (hmm : 0 < mm) :
    gap * x ^ 2 - 2 * mm * x * y - mm * y ^ 2 = gap * (x - mm * y / gap) ^ 2 - (mm + mm ^ 2 / gap) * y ^ 2 := by
  field_simp
  ring

/-- For positive x, kk and om, the truncated H₂ energy om·x² − kk·x, with x = √D, equals om·(x − kk/(2·om))² − kk²/(4·om). -/
theorem truncated_h2_energy_completed_square (x kk om : ℝ) (hx : 0 < x) (hkk : 0 < kk) (hom : 0 < om) :
    om * x ^ 2 - kk * x = om * (x - kk / (2 * om)) ^ 2 - kk ^ 2 / (4 * om) := by
  field_simp
  ring

end ExchangeForceAtTheBoundaryOf
